import Mathlib

/-!
# Cancelling the in-plane elastic strains of a bent ceria disc

A thin ceria disc, free of loads, has an oxygen deficiency that varies linearly through its thickness. Its stress-free strain therefore has a constant gradient kk > 0 along the thickness, and the disc bends into a cap of curvature kk. At distance rr > 0 from the disc's axis, the tilt of the cap adds kk²·rr²/2 to the radial strain. The deficiency is given an additional lateral part whose isotropic stress-free strain is −kk²·rr²/4. The radial displacement beyond that of the linear theory is taken as −kk²·rr³/4, called wc in the hoop the­orem. Elastic strain is total strain minus stress-free strain, here to order kk², with the part linear in kk already cancelled by the bending.
-/

open Real

namespace CancellingTheInPlaneElasticStrains

/-- For the radial displacement −kk²·rr³/4, the radial elastic strain is zero: the derivative of the displacement with respect to rr, the tilt term kk²·rr²/2 and the contribution kk²·rr²/4 from the lateral composition add up to zero. -/
theorem radial_elastic_strain_eq_zero (rr kk : ℝ) (hrr : 0 < rr) (hkk : 0 < kk) :
    deriv (fun rr ↦ (-kk ^ 2) * rr ^ 3 / 4) rr + kk ^ 2 * rr ^ 2 / 2 + kk ^ 2 * rr ^ 2 / 4 = 0 := by
  have hder : HasDerivAt (fun rr ↦ (-kk ^ 2) * rr ^ 3 / 4) _ rr :=
    (((hasDerivAt_id' _).fun_pow 3).const_mul (-kk ^ 2)).div_const 4
  rw [hder.deriv]
  ring

/-- For the same radial displacement, the hoop elastic strain is zero: the hoop strain wc/rr and the contribution kk²·rr²/4 from the lateral composition cancel. -/
theorem hoop_elastic_strain_eq_zero (rr kk wc : ℝ) (hrr : 0 < rr) (hkk : 0 < kk) (ewc : wc = (-kk ^ 2) * rr ^ 3 / 4) :
    wc / rr + kk ^ 2 * rr ^ 2 / 4 = 0 := by
  subst ewc
  field_simp
  ring

end CancellingTheInPlaneElasticStrains
